import Mathlib

/-!
# Two coupled resonances with one shared radiation channel

Two modes with frequencies ω₁, ω₂, amplitude decay rates γ₁, γ₂ and real coupling K radiate into one shared channel. From setting A to setting B only ω₁ and ω₂ change, and ω₁ − ω₂ rises. The narrow resonance at A is lossless, or nearly so.

Let u = (ω₁ − ω₂, 2K) and g = (γ₁ − γ₂, 2√(γ₁γ₂)), with θ the angle from the first axis to g.

At B, xs is the broad minus the narrow resonance frequency, bs and ns are the broad and narrow decay rates, and gs = bs + ns. At A, ss is the frequency splitting, sa the component of u along g, and ua its perpendicular component. ps and pa denote the change of u along g, ts and ta the perpendicular component of u at B. ds2 is the squared change of ω₁ − ω₂, l0 the change itself at ua = 0, and gt = γ₁ + γ₂.
-/

open Real

namespace TwoCoupledResonancesWithOneShared

/-- The squared length of u, written as xs² − (bs − ns)² + (bs + ns)², minus the square of its component along g equals 4·bs·ns·(xs² + (bs + ns)²)/(bs + ns)². -/
theorem perpendicular_component_sq_from_spectrum (xs bs ns : ℝ) (hxs : 0 < xs) (hbs : 0 < bs) (hns : 0 < ns) :
    xs ^ 2 - (bs - ns) ^ 2 + (bs + ns) ^ 2 - (xs * (bs - ns) / (bs + ns)) ^ 2 = 4 * bs * ns * (xs ^ 2 + (bs + ns) ^ 2) / (bs + ns) ^ 2 := by
  field_simp
  ring

/-- The derivative of the inferred angle θ with respect to the splitting ss at setting A, with the data of B held fixed, is ts/ds2. -/
theorem deriv_angle_wrt_lossless_splitting (xs ss bs ns gs ps ts ds2 : ℝ) (hxs : 0 < xs) (hss : 0 < ss) (hbs : 0 < bs)
    (hns : 0 < ns) (hne : xs * (bs - ns) / (bs + ns) - ss ≠ 0) (hne1 : ds2 ≠ 0)
    (egs : gs = bs + ns) (eps : ps = xs * (bs - ns) / gs - ss)
    (ets : ts = 2 * √(bs * ns * (xs ^ 2 + gs ^ 2)) / gs) (eds2 : ds2 = ps ^ 2 + ts ^ 2) :
    deriv (fun ss ↦ arctan (2 * √(bs * ns * (xs ^ 2 + (bs + ns) ^ 2)) / (bs + ns) / (xs * (bs - ns) / (bs + ns) - ss))) ss = ts / ds2 := by
  subst eds2 ets eps egs
  have hder : HasDerivAt (fun ss ↦ arctan (2 * √(bs * ns * (xs ^ 2 + (bs + ns) ^ 2)) / (bs + ns) / (xs * (bs - ns) / (bs + ns) - ss))) _ ss :=
    ((hasDerivAt_const _ (2 * √(bs * ns * (xs ^ 2 + (bs + ns) ^ 2)) / (bs + ns))).fun_div ((hasDerivAt_id' _).const_sub (xs * (bs - ns) / (bs + ns))) hne).arctan
  rw [hder.deriv]
  grind

/-- The derivative of the inferred coupling K with respect to the perpendicular component ua, taken at ua = 0 with pa, ta and sa fixed, is −(pa/l0)(1 + sa·pa/l0²)/2. -/
theorem deriv_coupling_wrt_null_offset (pa ta sa l0 : ℝ) (hpa : 0 < pa) (hta : 0 < ta) (hsa : 0 < sa)
    (hne : 2 * √(pa ^ 2 + (ta - 0) ^ 2) ≠ 0) (el0 : l0 = √(pa ^ 2 + ta ^ 2)) :
    deriv (fun ua ↦ (sa * (ta - ua) - ua * pa) / (2 * √(pa ^ 2 + (ta - ua) ^ 2))) 0 = (-pa) / l0 * (1 + sa * pa / l0 ^ 2) / 2 := by
  subst el0
  have hder : HasDerivAt (fun ua ↦ (sa * (ta - ua) - ua * pa) / (2 * √(pa ^ 2 + (ta - ua) ^ 2))) _ 0 :=
    ((((hasDerivAt_id' _).const_sub ta).const_mul sa).fun_sub ((hasDerivAt_id' _).mul_const pa)).fun_div ((((((hasDerivAt_id' _).const_sub ta).fun_pow 2).const_add (pa ^ 2)).sqrt (by positivity)).const_mul 2) (by positivity)
  rw [hder.deriv]
  grind

/-- The derivative of the inferred detuning ω₁ − ω₂ at setting A with respect to the perpendicular component ua, taken at ua = 0 with pa, ta and sa fixed, is (ta/l0)(1 + sa·pa/l0²). -/
theorem deriv_detuning_wrt_null_offset (pa ta sa l0 : ℝ) (hpa : 0 < pa) (hta : 0 < ta) (hsa : 0 < sa)
    (hne : √(pa ^ 2 + (ta - 0) ^ 2) ≠ 0) (el0 : l0 = √(pa ^ 2 + ta ^ 2)) :
    deriv (fun ua ↦ (sa * pa + ua * (ta - ua)) / √(pa ^ 2 + (ta - ua) ^ 2)) 0 = ta / l0 * (1 + sa * pa / l0 ^ 2) := by
  subst el0
  have hder : HasDerivAt (fun ua ↦ (sa * pa + ua * (ta - ua)) / √(pa ^ 2 + (ta - ua) ^ 2)) _ 0 :=
    (((hasDerivAt_id' _).fun_mul ((hasDerivAt_id' _).const_sub ta)).const_add (sa * pa)).fun_div (((((hasDerivAt_id' _).const_sub ta).fun_pow 2).const_add (pa ^ 2)).sqrt (by positivity)) (by positivity)
  rw [hder.deriv]
  field_simp
  ring

/-- The derivative of the inferred decay rate γ₁ with respect to the perpendicular component ua, taken at ua = 0 with pa, ta and gt fixed, is gt·ta·pa/(2·l0³). -/
theorem deriv_decay_rate_wrt_null_offset (pa ta gt l0 : ℝ) (hpa : 0 < pa) (hta : 0 < ta) (hgt : 0 < gt)
    (hne : √(pa ^ 2 + (ta - 0) ^ 2) ≠ 0) (el0 : l0 = √(pa ^ 2 + ta ^ 2)) :
    deriv (fun ua ↦ gt * (1 + pa / √(pa ^ 2 + (ta - ua) ^ 2)) / 2) 0 = gt * ta * pa / (2 * l0 ^ 3) := by
  subst el0
  have hder : HasDerivAt (fun ua ↦ gt * (1 + pa / √(pa ^ 2 + (ta - ua) ^ 2)) / 2) _ 0 :=
    ((((hasDerivAt_const _ pa).fun_div (((((hasDerivAt_id' _).const_sub ta).fun_pow 2).const_add (pa ^ 2)).sqrt (by positivity)) (by positivity)).const_add 1).const_mul gt).div_const 2
  rw [hder.deriv]
  ring

end TwoCoupledResonancesWithOneShared
